import Mathlib

/-!
# Diffusive escape of a butyl radical from a tin-centred radical

Breaking a tin–carbon bond leaves a butyl radical and a tin-centred radical at an initial separation r0. The neutral pair diffuses in unbounded three-dimensional space with relative diffusion coefficient D. There is no force between the partners, and their only reaction is recombination at the contact radius a, with equal reactivity in all directions and intrinsic rate constant k (volume per time for one pair).

The probability that they ever recombine is W0 = (a/r0)·k/(k + 4πDa), and the escape probability is 1 − W0. The dimensionless parameters are kap = k/(4πDa) and rho = r0/a. The initial gap is g = r0 − a. The reactivity per contact area is ks = k/(4πa²), and Ws is the recombination probability written with ks in place of k.
-/

open Real

namespace DiffusiveEscapeOfAButylRadical

/-- The escape probability 1 − W0 equals 1 − (1/rho)·kap/(1 + kap), with rho = r0/a and kap = k/(4πDa). -/
theorem escape_probability_in_dimensionless_groups (a r0 k D W0 : ℝ) (ha : 0 < a) (hr0 : 0 < r0) (hk : 0 < k) (hD : 0 < D)
    (eW0 : W0 = a / r0 * k / (k + 4 * π * D * a)) :
    1 - 1 / (r0 / a) * (k / (4 * π * D * a)) / (1 + k / (4 * π * D * a)) = 1 - W0 := by
  subst eW0
  field_simp
  ring

/-- D times the derivative of the escape probability with respect to D, at fixed a, r0 and k, equals kap/(rho·(1 + kap)²). -/
theorem escape_sensitivity_to_log_diffusion_coefficient (a r0 k D : ℝ) (ha : 0 < a) (hr0 : 0 < r0) (hk : 0 < k) (hD : 0 < D) :
    D * deriv (fun D ↦ 1 - a / r0 * k / (k + 4 * π * D * a)) D = a / r0 * (k / (4 * π * D * a)) / (1 + k / (4 * π * D * a)) ^ 2 := by
  have hder : HasDerivAt (fun D ↦ 1 - a / r0 * k / (k + 4 * π * D * a)) _ D :=
    ((hasDerivAt_const _ (a / r0 * k)).fun_div ((((hasDerivAt_id' _).const_mul (4 * π)).mul_const a).const_add k) (by positivity)).const_sub 1
  rw [hder.deriv]
  field_simp
  ring

/-- For a pair that starts with a gap g beyond contact, the escape probability equals (g + a/(1 + kap))/(g + a). -/
theorem escape_probability_from_initial_gap (a kap g : ℝ) (ha : 0 < a) (hkap : 0 < kap) (hg : 0 < g) :
    1 - kap / ((1 + g / a) * (1 + kap)) = (g + a / (1 + kap)) / (g + a) := by
  field_simp
  ring

/-- The derivative of the escape probability with respect to the scaled starting distance rho, at fixed kap, equals kap/(1 + kap) at contact, rho = 1. -/
theorem escape_slope_at_contact (kap : ℝ) (hkap : 0 < kap) :
    deriv (fun rho ↦ 1 - kap / (rho * (1 + kap))) 1 = kap / (1 + kap) := by
  have hder : HasDerivAt (fun rho ↦ 1 - kap / (rho * (1 + kap))) _ 1 :=
    ((hasDerivAt_const _ kap).fun_div ((hasDerivAt_id' _).mul_const (1 + kap)) (by positivity)).const_sub 1
  rw [hder.deriv]
  field_simp
  ring

/-- With the rate constant written as 4πa²·ks, the recombination probability becomes Ws = ks·a²/(r0·(D + ks·a)). -/
theorem recombination_probability_from_reactivity_per_area (a r0 D ks Ws : ℝ) (ha : 0 < a) (hr0 : 0 < r0) (hD : 0 < D) (hks : 0 < ks)
    (eWs : Ws = ks * a ^ 2 / (r0 * (D + ks * a))) :
    a / r0 * (4 * π * a ^ 2 * ks) / (4 * π * a ^ 2 * ks + 4 * π * D * a) = Ws := by
  subst eWs
  field_simp
  ring

end DiffusiveEscapeOfAButylRadical
